import Mathlib

/-!
# Polarisation relaxation and sound attenuation in a uniaxial ferroelectric

A uniaxial ferroelectric with polarisation P and strain S has, at zero electric field, the free energy density G = ½a·P² + ¼bb·P⁴ + ½CC·S² + Q·S·P². The polarisation relaxes by Gm·dP/dt = −∂G/∂P, with constant Gm.

At the critical temperature a = 0. There the strain is zero, P0 is the polarisation at time zero and Pt that at time t.

Below the critical temperature a = −m, and the squared equilibrium polarisation at zero strain is m/bb. A weak sound wave of angular frequency W passes through. CC is the elastic modulus at fixed polarisation, vv the sound velocity belonging to CC, and ta = Gm/(2m) the relaxation time of the polarisation. The attenuation is that of the wave's amplitude per length, to first order in the relative modulus step 2Q²/(bb·CC).
-/

open Real

namespace PolarisationRelaxationAndSoundAttenuationIn

/-- At the critical temperature, the polarisation P0/√(1 + 2·bb·P0²·t/Gm) satisfies the relaxation equation Gm·dP/dt = −bb·P³ at every time t > 0. -/
theorem critical_polarisation_decay_satisfies_relaxation_equation (bb P0 t Gm Pt : ℝ) (hbb : 0 < bb) (hP0 : 0 < P0) (ht : 0 < t) (hGm : 0 < Gm)
    (ePt : Pt = P0 / √(1 + 2 * bb * P0 ^ 2 * t / Gm)) :
    Gm * deriv (fun t ↦ P0 / √(1 + 2 * bb * P0 ^ 2 * t / Gm)) t = (-bb) * Pt ^ 3 := by
  subst ePt
  have hder : HasDerivAt (fun t ↦ P0 / √(1 + 2 * bb * P0 ^ 2 * t / Gm)) _ t :=
    (hasDerivAt_const _ P0).fun_div (((((hasDerivAt_id' _).const_mul (2 * bb * P0 ^ 2)).div_const Gm).const_add 1).sqrt (by positivity)) (by positivity)
  rw [hder.deriv]
  field_simp
  ring

/-- Below the critical temperature, the expression for the sound attenuation from the energy balance equals the relaxation form (r/(2vv))·W²·ta/(1 + W²·ta²), where r = 2Q²/(bb·CC) is the relative modulus step. -/
theorem attenuation_from_energy_balance_eq_relaxation_form (m bb Gm W Q CC vv ta : ℝ) (hm : 0 < m) (hbb : 0 < bb) (hGm : 0 < Gm) (hW : 0 < W)
    (hQ : 0 < Q) (hCC : 0 < CC) (hvv : 0 < vv) (eta : ta = Gm / (2 * m)) :
    Gm * W ^ 2 / (2 * CC * vv) * 4 * Q ^ 2 * (m / bb) / (4 * m ^ 2 + W ^ 2 * Gm ^ 2) = 2 * Q ^ 2 / (bb * CC) / (2 * vv) * W ^ 2 * ta / (1 + W ^ 2 * ta ^ 2) := by
  subst eta
  field_simp
  ring

end PolarisationRelaxationAndSoundAttenuationIn
